import Mathlib

/-!
# Water film held by a dissolved salt in humid air

A flat, inert surface carries Gam moles of non-volatile salt at fractional relative humidity r (or u). Amounts are per unit area, so volumes are thicknesses; interfacial energies are neglected. Each dissolved formula unit gives nup cations and nun anions, ii in total. An ideal solution of nw moles of water and s of salt, with Ntot = nw+ii·s, has Gibbs energy

G = nw·muw0 + s·mus0 + RT·[nw·ln(nw/Ntot) + nup·s·ln(nup·s/Ntot) + nun·s·ln(nun·s/Ntot)].

RT is gas constant times temperature; p is pressure. muw0 and mus0 are molar Gibbs energies of pure water and the dissolved salt's reference state, vw and vs their pressure derivatives (molar volumes). mug is the vapour's chemical potential, neq the equilibrium water amount, mw water's molar mass, bs the saturation molality. With all salt dissolved, hwS is the water's thickness, hS the whole film's.
-/

open Real

namespace WaterFilmHeldByADissolved

/-- The chemical potential of water in the solution, ∂G/∂nw at fixed s, is muw0 + RT·ln(nw/Ntot). -/
theorem water_chemical_potential_in_ideal_solution (nw s nup nun RT muw0 mus0 ii Ntot : ℝ) (hnw : 0 < nw) (hs : 0 < s) (hnup : 0 < nup)
    (hnun : 0 < nun) (hRT : 0 < RT) (hmuw0 : 0 < muw0) (hmus0 : 0 < mus0)
    (eii : ii = nup + nun) (eNtot : Ntot = nw + ii * s) :
    deriv (fun nw ↦ nw * muw0 + s * mus0 + RT * (nw * log (nw / (nw + (nup + nun) * s)) + nup * s * log (nup * s / (nw + (nup + nun) * s)) + nun * s * log (nun * s / (nw + (nup + nun) * s)))) nw = muw0 + RT * log (nw / Ntot) := by
  subst eNtot eii
  have hder : HasDerivAt (fun nw ↦ nw * muw0 + s * mus0 + RT * (nw * log (nw / (nw + (nup + nun) * s)) + nup * s * log (nup * s / (nw + (nup + nun) * s)) + nun * s * log (nun * s / (nw + (nup + nun) * s)))) _ nw :=
    (((hasDerivAt_id' _).mul_const muw0).add_const (s * mus0)).fun_add (((((hasDerivAt_id' _).fun_mul (((hasDerivAt_id' _).fun_div ((hasDerivAt_id' _).add_const ((nup + nun) * s)) (by positivity)).log (by positivity))).fun_add ((((hasDerivAt_const _ (nup * s)).fun_div ((hasDerivAt_id' _).add_const ((nup + nun) * s)) (by positivity)).log (by positivity)).const_mul (nup * s))).fun_add ((((hasDerivAt_const _ (nun * s)).fun_div ((hasDerivAt_id' _).add_const ((nup + nun) * s)) (by positivity)).log (by positivity)).const_mul (nun * s))).const_mul RT)
  rw [hder.deriv]
  field_simp
  ring

/-- At the amount of water neq = ii·s·r/(1 − r), the chemical potential ∂G/∂nw of water in the solution equals that of the vapour, mug = muw0 + RT·ln r. -/
theorem water_chemical_potential_matches_vapour (s nup nun RT muw0 mus0 r mug ii neq : ℝ) (hs : 0 < s) (hnup : 0 < nup) (hnun : 0 < nun)
    (hRT : 0 < RT) (hmuw0 : 0 < muw0) (hmus0 : 0 < mus0) (hr : 0 < r) (hne : 1 - r ≠ 0)
    (hne1 : neq + (nup + nun) * s ≠ 0) (emug : mug = muw0 + RT * log r)
    (eii : ii = nup + nun) (eneq : neq = ii * s * r / (1 - r)) :
    deriv (fun nw ↦ nw * muw0 + s * mus0 + RT * (nw * log (nw / (nw + (nup + nun) * s)) + nup * s * log (nup * s / (nw + (nup + nun) * s)) + nun * s * log (nun * s / (nw + (nup + nun) * s)))) neq = mug := by
  subst eneq eii emug
  have hder : HasDerivAt (fun nw ↦ nw * muw0 + s * mus0 + RT * (nw * log (nw / (nw + (nup + nun) * s)) + nup * s * log (nup * s / (nw + (nup + nun) * s)) + nun * s * log (nun * s / (nw + (nup + nun) * s)))) _ ((nup + nun) * s * r / (1 - r)) :=
    (((hasDerivAt_id' _).mul_const muw0).add_const (s * mus0)).fun_add (((((hasDerivAt_id' _).fun_mul (((hasDerivAt_id' _).fun_div ((hasDerivAt_id' _).add_const ((nup + nun) * s)) (by positivity)).log (by positivity))).fun_add ((((hasDerivAt_const _ (nup * s)).fun_div ((hasDerivAt_id' _).add_const ((nup + nun) * s)) (by positivity)).log (by positivity)).const_mul (nup * s))).fun_add ((((hasDerivAt_const _ (nun * s)).fun_div ((hasDerivAt_id' _).add_const ((nup + nun) * s)) (by positivity)).log (by positivity)).const_mul (nun * s))).const_mul RT)
  rw [hder.deriv]
  grind

/-- A solution of the saturation molality bs, which holds s/(bs·mw) moles of water for s moles of salt, has the water mole fraction 1/(1 + ii·mw·bs). -/
theorem water_mole_fraction_of_saturated_solution (s nup nun mw bs ii : ℝ) (hs : 0 < s) (hnup : 0 < nup) (hnun : 0 < nun) (hmw : 0 < mw)
    (hbs : 0 < bs) (eii : ii = nup + nun) :
    s / (bs * mw) / (s / (bs * mw) + (nup + nun) * s) = 1 / (1 + ii * mw * bs) := by
  subst eii
  field_simp

/-- With muw0 taken as p·vw and mus0 as p·vs for constant vw and vs, the volume of the solution per unit area, ∂G/∂p, is nw·vw + s·vs. -/
theorem solution_volume_from_pressure_derivative (nw s nup nun RT vw vs p : ℝ) (hnw : 0 < nw) (hs : 0 < s) (hnup : 0 < nup)
    (hnun : 0 < nun) (hRT : 0 < RT) (hvw : 0 < vw) (hvs : 0 < vs) (hp : 0 < p) :
    deriv (fun p ↦ nw * (p * vw) + s * (p * vs) + RT * (nw * log (nw / (nw + (nup + nun) * s)) + nup * s * log (nup * s / (nw + (nup + nun) * s)) + nun * s * log (nun * s / (nw + (nup + nun) * s)))) p = nw * vw + s * vs := by
  have hder : HasDerivAt (fun p ↦ nw * (p * vw) + s * (p * vs) + RT * (nw * log (nw / (nw + (nup + nun) * s)) + nup * s * log (nup * s / (nw + (nup + nun) * s)) + nun * s * log (nun * s / (nw + (nup + nun) * s)))) _ p :=
    ((((hasDerivAt_id' _).mul_const vw).const_mul nw).fun_add (((hasDerivAt_id' _).mul_const vs).const_mul s)).add_const (RT * (nw * log (nw / (nw + (nup + nun) * s)) + nup * s * log (nup * s / (nw + (nup + nun) * s)) + nun * s * log (nun * s / (nw + (nup + nun) * s))))
  rw [hder.deriv]
  ring

/-- The volumes of ii·Gam·r/(1 − r) moles of water and Gam moles of dissolved salt add up to the film thickness hS = hwS + Gam·vs, where hwS = ii·Gam·vw·r/(1 − r). -/
theorem film_thickness_from_water_and_salt_volumes (Gam nup nun vw vs r ii hwS hS : ℝ) (hGam : 0 < Gam) (hnup : 0 < nup) (hnun : 0 < nun)
    (hvw : 0 < vw) (hvs : 0 < vs) (hr : 0 < r) (hne : 1 - r ≠ 0) (eii : ii = nup + nun)
    (ehwS : hwS = ii * Gam * vw * r / (1 - r)) (ehS : hS = hwS + Gam * vs) :
    (nup + nun) * Gam * r / (1 - r) * vw + Gam * vs = hS := by
  subst ehS ehwS eii
  ring

/-- With the amount of water neq = ii·s·r/(1 − r), the molality s/(neq·mw) equals (1 − r)/(ii·mw·r), which does not contain the amount of salt. -/
theorem film_molality_set_by_humidity (s nup nun mw r ii neq : ℝ) (hs : 0 < s) (hnup : 0 < nup) (hnun : 0 < nun) (hmw : 0 < mw)
    (hr : 0 < r) (hne : 1 - r ≠ 0) (hne1 : neq * mw ≠ 0) (eii : ii = nup + nun)
    (eneq : neq = ii * s * r / (1 - r)) :
    s / (neq * mw) = (1 - r) / (ii * mw * r) := by
  subst eneq eii
  field_simp

/-- With all salt dissolved, the molar concentration Gam/hS equals (1 − r)/(ii·vw·r + vs·(1 − r)), which does not contain the loading Gam. -/
theorem film_concentration_independent_of_loading (Gam nup nun vw vs r ii hwS hS : ℝ) (hGam : 0 < Gam) (hnup : 0 < nup) (hnun : 0 < nun)
    (hvw : 0 < vw) (hvs : 0 < vs) (hr : 0 < r) (hne : 1 - r ≠ 0) (hne1 : hS ≠ 0)
    (hne2 : ii * vw * r + vs * (1 - r) ≠ 0) (eii : ii = nup + nun)
    (ehwS : hwS = ii * Gam * vw * r / (1 - r)) (ehS : hS = hwS + Gam * vs) :
    Gam / hS = (1 - r) / (ii * vw * r + vs * (1 - r)) := by
  subst ehS ehwS eii
  field_simp

/-- The thickness added by the dissolved salt, divided by the water thickness, is vs·(1 − r)/(ii·vw·r). -/
theorem salt_to_water_thickness_ratio_from_humidity (Gam nup nun vw vs r ii hwS hS : ℝ) (hGam : 0 < Gam) (hnup : 0 < nup) (hnun : 0 < nun)
    (hvw : 0 < vw) (hvs : 0 < vs) (hr : 0 < r) (hne : 1 - r ≠ 0) (hne1 : hwS ≠ 0)
    (eii : ii = nup + nun) (ehwS : hwS = ii * Gam * vw * r / (1 - r))
    (ehS : hS = hwS + Gam * vs) :
    (hS - hwS) / hwS = vs * (1 - r) / (ii * vw * r) := by
  subst ehS ehwS eii
  field_simp
  ring

/-- The thickness added by the dissolved salt, divided by the water thickness, equals the molality s/(neq·mw) times mw·vs/vw. -/
theorem salt_to_water_thickness_ratio_from_molality (s Gam nup nun vw vs mw r ii hwS hS neq : ℝ) (hs : 0 < s) (hGam : 0 < Gam)
    (hnup : 0 < nup) (hnun : 0 < nun) (hvw : 0 < vw) (hvs : 0 < vs) (hmw : 0 < mw)
    (hr : 0 < r) (hne : 1 - r ≠ 0) (hne1 : hwS ≠ 0) (hne2 : neq * mw ≠ 0)
    (eii : ii = nup + nun) (ehwS : hwS = ii * Gam * vw * r / (1 - r))
    (ehS : hS = hwS + Gam * vs) (eneq : neq = ii * s * r / (1 - r)) :
    (hS - hwS) / hwS = s / (neq * mw) * mw * vs / vw := by
  subst eneq ehS ehwS eii
  field_simp
  ring

/-- At the deliquescence humidity r = 1/(1 + ii·mw·bs), the water thickness ii·Gam·vw·r/(1 − r) of the fully dissolved deposit takes the value Gam·vw/(mw·bs). -/
theorem water_thickness_at_deliquescence_humidity (Gam nup nun vw mw bs ii : ℝ) (hGam : 0 < Gam) (hnup : 0 < nup) (hnun : 0 < nun)
    (hvw : 0 < vw) (hmw : 0 < mw) (hbs : 0 < bs) (hne : 1 - 1 / (1 + ii * mw * bs) ≠ 0)
    (eii : ii = nup + nun) :
    (nup + nun) * Gam * vw * (1 / (1 + ii * mw * bs)) / (1 - 1 / (1 + ii * mw * bs)) = Gam * vw / (mw * bs) := by
  subst eii
  field_simp
  ring

/-- The logarithm of the water thickness (nup + nun)·Gam·vw·r/(1 − r) has the derivative 1/(r·(1 − r)) with respect to the humidity r. -/
theorem log_water_thickness_humidity_derivative (Gam nup nun vw r : ℝ) (hGam : 0 < Gam) (hnup : 0 < nup) (hnun : 0 < nun) (hvw : 0 < vw)
    (hr : 0 < r) (hne : 1 - r ≠ 0) (hne1 : r * (1 - r) ≠ 0) :
    deriv (fun r ↦ log ((nup + nun) * Gam * vw * r / (1 - r))) r = 1 / (r * (1 - r)) := by
  have hder : HasDerivAt (fun r ↦ log ((nup + nun) * Gam * vw * r / (1 - r))) _ r :=
    (((hasDerivAt_id' _).const_mul ((nup + nun) * Gam * vw)).fun_div ((hasDerivAt_id' _).const_sub 1) hne).log (by positivity)
  rw [hder.deriv]
  field_simp
  ring

/-- The water thickness (nup + nun)·Gam·vw·r/(1 − r) of the fully dissolved deposit is twice as large at the humidity r = 2u/(1 + u) as at r = u. -/
theorem humidity_that_doubles_water_thickness (Gam nup nun vw u : ℝ) (hGam : 0 < Gam) (hnup : 0 < nup) (hnun : 0 < nun) (hvw : 0 < vw)
    (hu : 0 < u) (hne : 1 - 2 * u / (1 + u) ≠ 0) (hne1 : 1 - u ≠ 0) :
    (nup + nun) * Gam * vw * (2 * u / (1 + u)) / (1 - 2 * u / (1 + u)) = 2 * ((nup + nun) * Gam * vw * u / (1 - u)) := by
  grind

end WaterFilmHeldByADissolved
